import Mathlib

/-!
# Dirac electron in a Coulomb field: ground-state radial equations and spin expectation values

An electron obeys the Dirac equation in the field of a fixed point nucleus of charge Ze (ħ = mₑ = c = 1). For the 1s₁/₂ state, zs is ζ = Zα and gs is the energy γ = √(1−ζ²). The upper and lower radial functions are g = R cos η and f = R sin η, with R ∝ r^(γ−1)·exp(−ζr) at radius r, cos 2η = γ and sin 2η = ζ. Here t = tan η = f/g and dlogR = (dR/dr)/R.

For a general bound state, kap is the Dirac quantum number κ, mj the eigenvalue of J_z, and ep the energy ε. The symbols sup and slo are ⟨σ_z⟩ in the upper and lower spinor harmonics. Their values −2mj/(1±2κ) (projection theorem) and the component weights (1±ε)/2 (Hellmann–Feynman theorem) are taken as given.
-/

open Real

namespace DiracElectronInACoulombField

/-- With γ = (1−t²)/(1+t²), ζ = 2t/(1+t²) and R′/R = (γ−1)/r − ζ, the radial Dirac equation f′ + 2f/r + (1 − ζ/r)g = Eg, divided by g, holds with E = γ for r > 0 and t > 0. -/
theorem ground_state_satisfies_first_radial_equation (r t gs zs dlogR : ℝ) (hr : 0 < r) (ht : 0 < t) (egs : gs = (1 - t ^ 2) / (1 + t ^ 2))
    (ezs : zs = 2 * t / (1 + t ^ 2)) (edlogR : dlogR = (gs - 1) / r - zs) :
    t * (dlogR + 2 / r) + (1 - zs / r) = gs := by
  subst edlogR ezs egs
  field_simp
  ring

/-- With γ = (1−t²)/(1+t²), ζ = 2t/(1+t²) and R′/R = (γ−1)/r − ζ, the radial Dirac equation −g′ − (1 + ζ/r)f = Ef, divided by g, holds with E = γ for r > 0 and t > 0. -/
theorem ground_state_satisfies_second_radial_equation (r t gs zs dlogR : ℝ) (hr : 0 < r) (ht : 0 < t) (egs : gs = (1 - t ^ 2) / (1 + t ^ 2))
    (ezs : zs = 2 * t / (1 + t ^ 2)) (edlogR : dlogR = (gs - 1) / r - zs) :
    (-dlogR) - (1 + zs / r) * t = gs * t := by
  subst edlogR ezs egs
  field_simp
  ring

/-- For κ > 0 with 4κ² ≠ 1, half the sum of the upper and lower values of ⟨σ_z⟩, weighted by (1+ε)/2 and (1−ε)/2, equals mj(1 − 2κε)/(4κ² − 1). This half-sum represents ⟨Σ_z/2⟩. -/
theorem mean_spin_from_component_weights_for_positive_kappa (mj ep kap slo sup : ℝ) (hkap : 0 < kap) (hne : (-2) * kap + 1 ≠ 0)
    (hne1 : 4 * kap ^ 2 - 1 ≠ 0) (eslo : slo = (-2) * mj / ((-2) * kap + 1))
    (esup : sup = (-2) * mj / (2 * kap + 1)) :
    ((1 + ep) / 2 * sup + (1 - ep) / 2 * slo) / 2 = mj * (1 - 2 * kap * ep) / (4 * kap ^ 2 - 1) := by
  subst esup eslo
  grind

/-- For κ > 0 with 4κ² ≠ 1, half the difference of the upper and lower values of ⟨σ_z⟩, weighted by (1+ε)/2 and (1−ε)/2, equals mj(ε − 2κ)/(4κ² − 1). This half-difference represents ⟨βΣ_z/2⟩, where β is +1 on the upper and −1 on the lower component. -/
theorem mean_beta_spin_from_component_weights_for_positive_kappa (mj ep kap slo sup : ℝ) (hkap : 0 < kap) (hne : (-2) * kap + 1 ≠ 0)
    (hne1 : 4 * kap ^ 2 - 1 ≠ 0) (eslo : slo = (-2) * mj / ((-2) * kap + 1))
    (esup : sup = (-2) * mj / (2 * kap + 1)) :
    ((1 + ep) / 2 * sup - (1 - ep) / 2 * slo) / 2 = mj * (ep - 2 * kap) / (4 * kap ^ 2 - 1) := by
  subst esup eslo
  grind

end DiracElectronInACoulombField
